import Mathlib

/-!
# Biaxial modulus and expansion mismatch of a bonded pair from curvature and strain

An InP layer (1) is bonded to a silicon wafer (2). Both are linearly elastic, without external load, and flat and unstressed at temperature T₀. Curvature is spherical, edge effects are omitted, and material constants are temperature-independent.

m1, m2 are the biaxial moduli, t1, t2 the thicknesses, dd the distance between mid-planes, BB = (m1·t1³+m2·t2³)/12 the summed bending stiffness, and bs = m1·t1³/(m2·t2³). al = α₁−α₂ is the difference of expansion coefficients. The compliance CC is the mismatch al·(T−T₀) divided by the wafer's in-plane force per unit length. The model slopes are ksym = dκ/dT and ssym = −de₁/dT, with curvature κ (InP face convex: positive) and the layer's mean elastic strain e₁ (tension: positive). x, y are measured values of ksym, ssym; Minv, Ainv are the inferred values of m1, al. Moduli, thicknesses, al, x, y are positive.
-/

open Real

namespace BiaxialModulusAndExpansionMismatchOf

/-- The last term of the compliance, 3(t1 + t2)²/(m1·t1³ + m2·t2³), equals dd²/BB, so that CC = 1/(m1·t1) + 1/(m2·t2) + dd²/BB. -/
theorem compliance_eq_stretching_plus_bending (m1 m2 t1 t2 BB CC dd : ℝ) (hm1 : 0 < m1) (hm2 : 0 < m2) (ht1 : 0 < t1) (ht2 : 0 < t2)
    (eBB : BB = (m1 * t1 ^ 3 + m2 * t2 ^ 3) / 12)
    (eCC : CC = 1 / (m1 * t1) + 1 / (m2 * t2) + 3 * (t1 + t2) ^ 2 / (m1 * t1 ^ 3 + m2 * t2 ^ 3))
    (edd : dd = (t1 + t2) / 2) :
    CC = 1 / (m1 * t1) + 1 / (m2 * t2) + dd ^ 2 / BB := by
  subst edd eCC eBB
  field_simp
  ring

/-- For two plates with the same biaxial modulus m1 and the same thickness t1, the compliance is 8/(m1·t1). -/
theorem compliance_of_equal_plates (m1 t1 : ℝ) (hm1 : 0 < m1) (ht1 : 0 < t1) :
    1 / (m1 * t1) + 1 / (m1 * t1) + 3 * (t1 + t1) ^ 2 / (m1 * t1 ^ 3 + m1 * t1 ^ 3) = 8 / (m1 * t1) := by
  field_simp
  ring

/-- With the model slopes ksym = al·dd/(BB·CC) and ssym = al/(m1·t1·CC) and their ratio r = ksym/ssym, the expression r·m2·t2³/[t1(12·dd − r·t1²)] equals the layer modulus m1. Its denominator is assumed nonzero. -/
theorem slope_ratio_recovers_layer_modulus (m1 m2 t1 t2 al BB CC dd ksym ssym : ℝ) (hm1 : 0 < m1) (hm2 : 0 < m2) (ht1 : 0 < t1)
    (ht2 : 0 < t2) (hal : 0 < al)
    (hne : t1 * (12 * ((t1 + t2) / 2) - ksym / ssym * t1 ^ 2) ≠ 0)
    (eBB : BB = (m1 * t1 ^ 3 + m2 * t2 ^ 3) / 12)
    (eCC : CC = 1 / (m1 * t1) + 1 / (m2 * t2) + 3 * (t1 + t2) ^ 2 / (m1 * t1 ^ 3 + m2 * t2 ^ 3))
    (edd : dd = (t1 + t2) / 2) (eksym : ksym = al * dd / (BB * CC))
    (essym : ssym = al / (m1 * t1 * CC)) :
    ksym / ssym * m2 * t2 ^ 3 / (t1 * (12 * ((t1 + t2) / 2) - ksym / ssym * t1 ^ 2)) = m1 := by
  subst essym eksym edd eCC eBB
  field_simp
  ring

/-- For the model slopes, ssym + ssym·M·t1/(m2·t2) + ksym·dd equals the difference al of the expansion coefficients. Here M = r·m2·t2³/[t1(12·dd − r·t1²)] is the layer modulus inferred from r = ksym/ssym, with its denominator assumed nonzero. -/
theorem slopes_recover_expansion_difference (m1 m2 t1 t2 al BB CC dd ksym ssym : ℝ) (hm1 : 0 < m1) (hm2 : 0 < m2) (ht1 : 0 < t1)
    (ht2 : 0 < t2) (hal : 0 < al)
    (hne : t1 * (12 * ((t1 + t2) / 2) - ksym / ssym * t1 ^ 2) ≠ 0)
    (eBB : BB = (m1 * t1 ^ 3 + m2 * t2 ^ 3) / 12)
    (eCC : CC = 1 / (m1 * t1) + 1 / (m2 * t2) + 3 * (t1 + t2) ^ 2 / (m1 * t1 ^ 3 + m2 * t2 ^ 3))
    (edd : dd = (t1 + t2) / 2) (eksym : ksym = al * dd / (BB * CC))
    (essym : ssym = al / (m1 * t1 * CC)) :
    ssym + ssym * (ksym / ssym * m2 * t2 ^ 3 / (t1 * (12 * ((t1 + t2) / 2) - ksym / ssym * t1 ^ 2))) * t1 / (m2 * t2) + ksym * ((t1 + t2) / 2) = al := by
  subst essym eksym edd eCC eBB
  field_simp
  ring

/-- For the ratio r = ksym/ssym of the model slopes, the factor 12·dd − r·t1² in the denominator of the inferred modulus equals 12·dd/(1 + bs), where bs is the ratio of the layer's bending stiffness to the wafer's. -/
theorem inversion_denominator_via_bending_stiffness_ratio (m1 m2 t1 t2 al bs dd BB CC ksym ssym : ℝ) (hm1 : 0 < m1) (hm2 : 0 < m2) (ht1 : 0 < t1)
    (ht2 : 0 < t2) (hal : 0 < al) (ebs : bs = m1 * t1 ^ 3 / (m2 * t2 ^ 3))
    (edd : dd = (t1 + t2) / 2) (eBB : BB = (m1 * t1 ^ 3 + m2 * t2 ^ 3) / 12)
    (eCC : CC = 1 / (m1 * t1) + 1 / (m2 * t2) + 3 * (t1 + t2) ^ 2 / (m1 * t1 ^ 3 + m2 * t2 ^ 3))
    (eksym : ksym = al * dd / (BB * CC)) (essym : ssym = al / (m1 * t1 * CC)) :
    12 * dd - ksym / ssym * t1 ^ 2 = 12 * dd / (1 + bs) := by
  subst essym eksym eCC eBB edd ebs
  field_simp
  ring

/-- At fixed measured slopes x and y, doubling the wafer modulus m2 in both inversion formulas leaves the inferred difference Ainv of the expansion coefficients unchanged. The denominator of the inferred layer modulus is assumed nonzero. -/
theorem inferred_expansion_difference_unchanged_by_doubling_wafer_modulus (m2 t1 t2 x y dd Minv Ainv : ℝ) (hm2 : 0 < m2) (ht1 : 0 < t1) (ht2 : 0 < t2) (hx : 0 < x)
    (hy : 0 < y) (hne : t1 * (12 * dd - x / y * t1 ^ 2) ≠ 0)
    (hne1 : t1 * (12 * ((t1 + t2) / 2) - x / y * t1 ^ 2) ≠ 0) (edd : dd = (t1 + t2) / 2)
    (eMinv : Minv = x / y * m2 * t2 ^ 3 / (t1 * (12 * dd - x / y * t1 ^ 2)))
    (eAinv : Ainv = y + y * Minv * t1 / (m2 * t2) + x * dd) :
    y + y * (x / y * (2 * m2) * t2 ^ 3 / (t1 * (12 * ((t1 + t2) / 2) - x / y * t1 ^ 2))) * t1 / (2 * m2 * t2) + x * ((t1 + t2) / 2) = Ainv := by
  subst eAinv eMinv edd
  ring

end BiaxialModulusAndExpansionMismatchOf
